import Mathlib

/-!
# Stationary trial energy of a one-valley donor at fixed envelope shape

An electron is bound to a donor in one conduction-band valley, with effective mass m_l along the valley axis and a smaller mass m_t across it. The donor is a point charge +e screened by a constant permittivity ε; intervalley coupling and short-range core potentials are neglected. The normalised trial envelope is proportional to exp(−√(ρ²/x² + z²/b²)), where z is the distance along the axis and ρ the distance from it. Here x is the transverse radius and b = x cos θ the axial radius, with the shape angle θ fixed between 0 and π/2.

The trial energy, counted from the valley minimum, is cA/x² − cB/x. The kinetic coefficient is cA = (ħ²/(6m_t))·(2 + m_t/(m_l cos² θ)), and the Coulomb coefficient is cB = (e²/(4πε))·θ/sin θ. Both are positive.
-/

open Real

namespace StationaryTrialEnergyOfAOne

/-- At fixed shape, the derivative of the trial energy with respect to the transverse radius is zero at the radius 2cA/cB. -/
theorem trial_energy_stationary_at_radius (cA cB : ℝ) (hcA : 0 < cA) (hcB : 0 < cB) :
    deriv (fun x ↦ cA / x ^ 2 - cB / x) (2 * cA / cB) = 0 := by
  have hder : HasDerivAt (fun x ↦ cA / x ^ 2 - cB / x) _ (2 * cA / cB) :=
    ((hasDerivAt_const _ cA).fun_div ((hasDerivAt_id' _).fun_pow 2) (by positivity)).fun_sub ((hasDerivAt_const _ cB).fun_div (hasDerivAt_id' _) (by positivity))
  rw [hder.deriv]
  grind

/-- At the transverse radius 2cA/cB, the trial energy equals −cB²/(4cA). -/
theorem trial_energy_at_stationary_radius (cA cB : ℝ) (hcA : 0 < cA) (hcB : 0 < cB) :
    cA / (2 * cA / cB) ^ 2 - cB / (2 * cA / cB) = (-cB ^ 2) / (4 * cA) := by
  field_simp
  ring

end StationaryTrialEnergyOfAOne
